import Mathlib

/-!
# Tunnelling through a barrier: Airy matching and WKB current balance

A particle of mass m and energy E tunnels through a barrier V(x), where κ = √(2m(V − E))/ħ.

For a flat top (width L, κ = κ₀) between equal linear ramps, the wave is w* + rw on the left ramp and tw on the right. Here w(z) = Bi(z) + i Ai(z), and z is the scaled distance inward from the turning point, equal to z₀ at the top's edges. Xs is κ₀L. The symbols us and vs stand for w and (dw/dz)/√z₀ at z₀; these are complex, but the first theorem takes them as positive reals.

In the WKB treatment, with isolated linear turning points, th is ∫κ dx between them. For unit transmitted amplitude, the incident and reflected amplitudes have moduli A = exp(th) + exp(−th)/4 and B = exp(th) − exp(−th)/4. Currents are proportional to squared moduli.
-/

open Real

namespace TunnellingThroughABarrierAiryMatching

/-- For positive real us, vs and Xs, the combination of cosh Xs and sinh Xs that multiplies t when r is eliminated from the matching conditions equals [(us + vs)² exp(Xs) − (us − vs)² exp(−Xs)]/2. -/
theorem matching_coefficient_in_exponential_form (us vs Xs : ℝ) (hus : 0 < us) (hvs : 0 < vs) (hXs : 0 < Xs) :
    vs * (us * cosh Xs + vs * sinh Xs) + us * (us * sinh Xs + vs * cosh Xs) = ((us + vs) ^ 2 * exp Xs - (us - vs) ^ 2 * exp (-Xs)) / 2 := by
  simp only [Real.sinh_eq, Real.cosh_eq, Real.tanh_eq_sinh_div_cosh]
  field_simp
  ring

/-- For a positive barrier integral th, the moduli of the incident and reflected WKB amplitudes satisfy A² − B² = 1, where 1 is the squared modulus of the transmitted amplitude. -/
theorem wkb_incident_sq_sub_reflected_sq_eq_one (th : ℝ) (hth : 0 < th) :
    (exp th + exp (-th) / 4) ^ 2 - (exp th - exp (-th) / 4) ^ 2 = 1 := by
  simp only [Real.exp_add, Real.exp_sub, Real.exp_neg]
  field_simp
  ring

end TunnellingThroughABarrierAiryMatching
